import Mathlib

/-!
# Subthreshold swing of a MOS transistor in weak inversion

Consider a long-channel n-channel MOS transistor in weak inversion, with uniform body doping N_A, Boltzmann statistics, uniform interface traps, gate-independent mobility, fixed body bias and small fixed drain bias. Here ff is the thermal voltage φ_t = kT/q, and uu is u = ψ_s − φ_t, with ψ_s the surface potential. With capacitances per area and semiconductor permittivity ε_s, gg = √(2qε_sN_A)/C_ox and cc = C_it/C_ox, the ratio of trap to oxide capacitance. Thus gg/(2√uu) is C_dep/C_ox, the ratio of depletion to oxide capacitance.

Up to additive constants, the gate voltage is taken as uu + gg·√uu + cc·uu, and the logarithm of the electron charge, hence of the drain current, as uu/ff − log(uu)/2, keeping only the leading prefactor 1/√u. The symbol ss is a measured swing S, the gate-voltage change per decade of current; log is the natural logarithm.
-/

open Real

namespace SubthresholdSwingOfAMosTransistor

/-- The swing, written as ln 10 times the u-derivative of the gate voltage divided by the u-derivative of the logarithm of the electron charge, equals ln 10 · φ_t · (1 + C_dep/C_ox + C_it/C_ox)/r, where r = 1 − φ_t/(2u). The denominators are assumed nonzero. -/
theorem subthreshold_swing_formula (uu ff gg cc : ℝ) (huu : 0 < uu) (hff : 0 < ff) (hgg : 0 < gg) (hcc : 0 < cc)
    (hne : deriv (fun uu ↦ uu / ff - log uu / 2) uu ≠ 0) (hne1 : 1 - ff / (2 * uu) ≠ 0) :
    log 10 * deriv (fun uu ↦ uu + gg * √uu + cc * uu) uu / deriv (fun uu ↦ uu / ff - log uu / 2) uu = log 10 * ff * (1 + gg / (2 * √uu) + cc) / (1 - ff / (2 * uu)) := by
  have hder1 : HasDerivAt (fun uu ↦ uu + gg * √uu + cc * uu) _ uu :=
    ((hasDerivAt_id' _).fun_add (((hasDerivAt_id' _).sqrt (by positivity)).const_mul gg)).fun_add ((hasDerivAt_id' _).const_mul cc)
  have hder2 : HasDerivAt (fun uu ↦ uu / ff - log uu / 2) _ uu :=
    ((hasDerivAt_id' _).div_const ff).fun_sub (((hasDerivAt_id' _).log (by positivity)).div_const 2)
  rw [hder1.deriv, hder2.deriv]
  field_simp

/-- At fixed u and fixed measured swing S, the reduced swing y = rS/(ln 10 · φ_t) − 1, with r = 1 − φ_t/(2u), has derivative −S/(ln 10 · φ_t²) with respect to the thermal voltage φ_t. -/
theorem reduced_swing_derivative_wrt_thermal_voltage (uu ff ss : ℝ) (huu : 0 < uu) (hff : 0 < ff) (hss : 0 < ss) (hne : log 10 * ff ≠ 0)
    (hne1 : log 10 * ff ^ 2 ≠ 0) :
    deriv (fun ff ↦ ss * (1 - ff / (2 * uu)) / (log 10 * ff) - 1) ff = (-ss) / (log 10 * ff ^ 2) := by
  have hder : HasDerivAt (fun ff ↦ ss * (1 - ff / (2 * uu)) / (log 10 * ff) - 1) _ ff :=
    (((((hasDerivAt_id' _).div_const (2 * uu)).const_sub 1).const_mul ss).fun_div ((hasDerivAt_id' _).const_mul (log 10)) hne).sub_const 1
  rw [hder.deriv]
  field_simp
  ring

end SubthresholdSwingOfAMosTransistor
